import Mathlib

/-!
# Electron capture by an oxide trap: barrier and rate versus field, reorganisation energy and depth

An electron is captured from a single electrode level into an oxide trap at depth X. A uniform field F lowers its energy by G·X, where G = qF and q is the elementary charge. Capture releases D = Dz + G·X, Dz being the zero-field release. The lattice, a classical thermalised coordinate y, has energy L·y² before capture and L·(y−1)² − D afterwards; L is the reorganisation energy. With th = k_BT and barrier A at the parabolas' crossing, the golden-rule rate is proportional to exp(−2·kap·X)·exp(−A/th)/√(L·th), where kap is the field-independent decay constant of the tunnelling matrix element. G0 = (L−Dz)/X is the value of G at zero barrier, w = 2√(L·th)/X the width of the rate's Gaussian in G, and G1 a reference value of G. In boltzmann_factor_slope_at_zero_inverse_temperature alone, y means 1/th.
-/

open Real

namespace ElectronCaptureByAnOxideTrap

/-- The energy after capture minus the energy before capture is L − D − 2·L·y, linear in the lattice coordinate y. -/
theorem energy_gap_linear_in_lattice_coordinate (L D y : ℝ) (hL : 0 < L) (hD : 0 < D) :
    L * (y - 1) ^ 2 - D - L * y ^ 2 = L - D - 2 * L * y := by
  ring

/-- At the crossing point y = (L − D)/(2L), the energy before capture is (L − D)²/(4L), the barrier height. -/
theorem initial_energy_at_crossing (L D : ℝ) (hL : 0 < L) (hD : 0 < D) :
    L * ((L - D) / (2 * L)) ^ 2 = (L - D) ^ 2 / (4 * L) := by
  field_simp
  ring

/-- At y = (L − D)/(2L), the energy after capture also equals (L − D)²/(4L). -/
theorem final_energy_at_crossing (L D : ℝ) (hL : 0 < L) (hD : 0 < D) :
    L * ((L - D) / (2 * L) - 1) ^ 2 - D = (L - D) ^ 2 / (4 * L) := by
  field_simp
  ring

/-- The barrier divided by the thermal energy equals ((G − G0)/w)², with G0 = (L − Dz)/X and w = 2√(L·th)/X. -/
theorem barrier_over_thermal_energy_is_square_in_field (L Dz th X G : ℝ) (hL : 0 < L) (hDz : 0 < Dz) (hth : 0 < th) (hX : 0 < X) (hG : 0 < G) :
    (L - Dz - G * X) ^ 2 / (4 * L * th) = ((G - (L - Dz) / X) / (2 * √(L * th) / X)) ^ 2 := by
  field_simp
  rw [Real.sq_sqrt (by positivity)]
  ring

/-- At zero field, the derivative of the activation exponent −(L − Dz − G·X)²/(4·L·th) with respect to G = qF is X·(L − Dz)/(2·L·th). -/
theorem activation_exponent_slope_at_zero_field (L Dz th X : ℝ) (hL : 0 < L) (hDz : 0 < Dz) (hth : 0 < th) (hX : 0 < X) :
    deriv (fun G ↦ (-(L - Dz - G * X) ^ 2) / (4 * L * th)) 0 = X * (L - Dz) / (2 * L * th) := by
  have hder : HasDerivAt (fun G ↦ (-(L - Dz - G * X) ^ 2) / (4 * L * th)) _ 0 :=
    ((((hasDerivAt_id' _).mul_const X).const_sub (L - Dz)).fun_pow 2).fun_neg.div_const (4 * L * th)
  rw [hder.deriv]
  ring

/-- The tangent to the activation exponent −(G − G0)²/w², taken at G1 and evaluated at G, exceeds the exponent at G by (G − G1)²/w². -/
theorem tangent_excess_over_activation_exponent (G G0 G1 w : ℝ) (hG : 0 < G) (hG0 : 0 < G0) (hG1 : 0 < G1) (hw : 0 < w) :
    (-(G1 - G0) ^ 2) / w ^ 2 + deriv (fun G1 ↦ (-(G1 - G0) ^ 2) / w ^ 2) G1 * (G - G1) + (G - G0) ^ 2 / w ^ 2 = (G - G1) ^ 2 / w ^ 2 := by
  have hder : HasDerivAt (fun G1 ↦ (-(G1 - G0) ^ 2) / w ^ 2) _ G1 :=
    (((hasDerivAt_id' _).sub_const G0).fun_pow 2).fun_neg.div_const (w ^ 2)
  rw [hder.deriv]
  ring

/-- For a barrier A, the derivative of the Boltzmann factor exp(−A·y) with respect to y = 1/(k_BT) is −A at y = 0. -/
theorem boltzmann_factor_slope_at_zero_inverse_temperature (A : ℝ) (hA : 0 < A) :
    deriv (fun y ↦ exp ((-A) * y)) 0 = -A := by
  have hder : HasDerivAt (fun y ↦ exp ((-A) * y)) _ 0 :=
    ((hasDerivAt_id' _).const_mul (-A)).exp
  rw [hder.deriv]
  norm_num

/-- The barrier (L − D)²/(4L) equals L/4 − D/2 + D²/(4L). -/
theorem barrier_expanded_in_reorganisation_energy (L D : ℝ) (hL : 0 < L) (hD : 0 < D) :
    (L - D) ^ 2 / (4 * L) = L / 4 - D / 2 + D ^ 2 / (4 * L) := by
  field_simp
  ring

/-- At a fixed energy release D > 0, the reorganisation energies L and D²/L give the same barrier. -/
theorem barrier_same_for_partner_reorganisation_energy (L D : ℝ) (hL : 0 < L) (hD : 0 < D) :
    (D ^ 2 / L - D) ^ 2 / (4 * (D ^ 2 / L)) = (L - D) ^ 2 / (4 * L) := by
  field_simp
  ring

/-- The sum of the tunnelling and activation exponents at depth X, minus its value at zero depth, equals 2·kap·(G·(L − Dz)/(4·kap·L·th) − 1)·X − X²/ℓ², where ℓ = 2√(L·th)/G. -/
theorem rate_exponent_quadratic_in_depth (L Dz th X kap G : ℝ) (hL : 0 < L) (hDz : 0 < Dz) (hth : 0 < th) (hX : 0 < X)
    (hkap : 0 < kap) (hG : 0 < G) :
    (-2) * kap * X - (L - Dz - G * X) ^ 2 / (4 * L * th) + (L - Dz) ^ 2 / (4 * L * th) = 2 * kap * (G * (L - Dz) / (4 * kap * L * th) - 1) * X - X ^ 2 / (2 * √(L * th) / G) ^ 2 := by
  field_simp
  rw [Real.sq_sqrt (by positivity)]
  ring

end ElectronCaptureByAnOxideTrap
